import Mathlib

/-!
# Algebra for the diagonal elements of S² in Slater determinants

Consider n electrons in orthonormal orbitals, with spins in units of ħ. The premises are S² = 3n/4 + 2 Σ sᵢ·sⱼ, summed over the n(n−1)/2 pairs i < j, and Dirac's identity Pᵢⱼ = 1/2 + 2 sᵢ·sⱼ for the operator that swaps two spins. Together they write S² as a constant plus Σ Pᵢⱼ. Closed shells are singlets and drop out. A determinant with v open shells (singly occupied orbitals) and total spin projection Mz has v/2 + Mz open-shell electrons of spin α and v/2 − Mz of spin β. Each pair of parallel open-shell spins contributes 1 to the diagonal element of Σ Pᵢⱼ, and each antiparallel pair contributes 0. The theorems prove the algebraic steps, with n, v and Mz taken as real numbers and n and v positive.
-/

open Real

namespace AlgebraForTheDiagonalElementsOf

/-- For n electrons, the one-electron contribution 3n/4 minus n(n−1)/4, which is 1/2 for each pair, equals n(4−n)/4, the constant term of S² written with spin swaps. -/
theorem spin_squared_constant_term_in_swap_form (n : ℝ) (hn : 0 < n) :
    3 * n / 4 - n * (n - 1) / 4 = n * (4 - n) / 4 := by
  ring

/-- For a determinant with v open shells and spin projection Mz, the constant v(4−v)/4 plus the numbers of αα and ββ pairs among the open shells equals Mz² + v/2. -/
theorem spin_squared_diagonal_terms_sum_to_mz_sq_add_half_open_shells (Mz v : ℝ) (hv : 0 < v) :
    v * (4 - v) / 4 + (v / 2 + Mz) * (v / 2 + Mz - 1) / 2 + (v / 2 - Mz) * (v / 2 - Mz - 1) / 2 = Mz ^ 2 + v / 2 := by
  ring

end AlgebraForTheDiagonalElementsOf
